import Mathlib

/-!
# Excited population of a two-level atom in phase-diffusing and chaotic fields

A two-level atom is driven by a prescribed random classical field, in the rotating-wave approximation with Markovian relaxation. Ω is the Rabi frequency, Ω₀² the mean of |Ω|², γ₁ the population decay rate, g2 = 1/T₂ the coherence decay rate, and De the detuning (field minus transition angular frequency).

For a constant field the stationary excited population is P(x) = sx/[2(1 + sx)], where x = |Ω|²/Ω₀² is the relative intensity and s = Ω₀²·g2/[γ₁(g2² + De²)] is the mean saturation parameter. A coherent field has x = 1; a chaotic field of vanishing bandwidth averages P(x) with weight e⁻ˣ.

A phase-diffusing field has constant amplitude and a Lorentzian spectrum of half width at half maximum b (angular frequency). Its mean stationary population is s_b/[2(1 + s_b)], where s_b is s with g2 replaced by Γ = g2 + b.
-/

open Real

namespace ExcitedPopulationOfATwoLevel

/-- With Γ = g2 + b, the expression Γ(g2² + De²) − g2(Γ² + De²), which is the numerator of s_b − s up to a positive factor, equals b(De² − g2·Γ). -/
theorem phase_diffusion_saturation_difference_numerator (De g2 b : ℝ) (hg2 : 0 < g2) (hb : 0 < b) :
    (g2 + b) * (g2 ^ 2 + De ^ 2) - g2 * ((g2 + b) ^ 2 + De ^ 2) = b * (De ^ 2 - g2 * (g2 + b)) := by
  ring

/-- For positive x and s, the tangent to the stationary population P at the mean intensity x = 1, minus P(x), equals s²(x − 1)²/[2(1 + s)²(1 + sx)]. -/
theorem tangent_minus_stationary_population (x s : ℝ) (hx : 0 < x) (hs : 0 < s) :
    s / (2 * (1 + s)) + deriv (fun x ↦ s * x / (2 * (1 + s * x))) 1 * (x - 1) - s * x / (2 * (1 + s * x)) = s ^ 2 * (x - 1) ^ 2 / (2 * (1 + s) ^ 2 * (1 + s * x)) := by
  have hder : HasDerivAt (fun x ↦ s * x / (2 * (1 + s * x))) _ 1 :=
    ((hasDerivAt_id' _).const_mul s).fun_div ((((hasDerivAt_id' _).const_mul s).const_add 1).const_mul 2) (by positivity)
  rw [hder.deriv]
  field_simp
  ring

/-- For positive x and s, twice the stationary population, 2P(x) = sx/(1 + sx), equals sx − s²x² plus the exact remainder s³x³/(1 + sx). -/
theorem twice_population_second_order_expansion_with_remainder (x s : ℝ) (hx : 0 < x) (hs : 0 < s) :
    s * x / (1 + s * x) = s * x - s ^ 2 * x ^ 2 + s ^ 3 * x ^ 3 / (1 + s * x) := by
  field_simp
  ring

end ExcitedPopulationOfATwoLevel
